import Mathlib

/-!
# Thermopower of a Dilute Alloy in Terms of Its Total Resistivity

A metal with a dissolved solute, such as silver with gold, conducts electrons that are scattered by host phonons and by solute atoms. The two mechanisms are independent, and their resistivities are taken to add. rh and ri are the electrical resistivities that the host and solute mechanisms would each give alone, and sh and si are the corresponding thermopowers, all taken as positive.

By the Nordheim–Gorter rule, the alloy's thermopower is the mean of sh and si weighted by rh and ri. In a more general model the weights are thermal resistivities: rh/(la·L₀·T) for the host and ri/(L₀·T) for the solute, where T is the temperature, L₀ = π²k_B²/(3e²) is the Lorenz number, and la > 0 is a factor that differs from 1 when the host departs from the Wiedemann–Franz law.
-/

open Real

namespace ThermopowerOfADiluteAlloyIn

/-- The mean of the host and solute thermopowers, weighted by electrical resistivity, equals the solute thermopower plus rh * (sh - si) divided by the total resistivity. -/
theorem nordheim_gorter_in_terms_of_total_resistivity (rh ri sh si : ℝ) (hrh : 0 < rh) (hri : 0 < ri) (hsh : 0 < sh) (hsi : 0 < si) :
    (rh * sh + ri * si) / (rh + ri) = si + rh * (sh - si) / (rh + ri) := by
  field_simp
  ring

/-- With the host weight changed from rh to rh / la, the mean thermopower equals the solute thermopower plus (rh / la) * (sh - si) divided by the total electrical resistivity shifted by rh * (1 / la - 1). -/
theorem thermally_weighted_thermopower_in_terms_of_total_resistivity (rh ri sh si la : ℝ) (hrh : 0 < rh) (hri : 0 < ri) (hsh : 0 < sh) (hsi : 0 < si)
    (hla : 0 < la) (hne : rh + ri + rh * (1 / la - 1) ≠ 0) :
    (rh * sh / la + ri * si) / (rh / la + ri) = si + rh / la * (sh - si) / (rh + ri + rh * (1 / la - 1)) := by
  grind

end ThermopowerOfADiluteAlloyIn
